import Mathlib

/-!
# Invariant counts and the mixed cube for 3jm symbols of a triad (a a a)

Let a be an irreducible unitary representation D(R) of a finite group, with character χ. The 3jm symbols of (a a a) are components of invariant tensors in a⊗a⊗a. Over these invariants, p1 is the trace of the identity (the number of independent invariants), pX the trace of a column exchange, and ψ_Z the trace of a cyclic column shift. The totally symmetric (+) and totally antisymmetric (−) invariants number (p1 ± 3·pX + 2·ψ_Z)/6. The triad is simple phase, meaning that its symbols can be chosen so that column permutations only multiply each table by a sign, exactly when ψ_Z = p1. The mixed-symmetry part of a⊗a⊗a consists of two copies of the mixed cube, with character (χ(R)³ − χ(R³))/3. For two-dimensional a, la and lb stand for the eigenvalues of D(R). The theorems take p1, pX, la and lb as positive real numbers.
-/

open Real

namespace InvariantCountsAndTheMixedCube

/-- For positive real p1 and pX, the expression for the number of totally symmetric invariants, with the cyclic-shift trace set equal to p1, reduces to (p1 + pX)/2. -/
theorem symmetric_count_expression_for_simple_phase (p1 pX : ℝ) (hp1 : 0 < p1) (hpX : 0 < pX) :
    (p1 + 3 * pX + 2 * p1) / 6 = (p1 + pX) / 2 := by
  ring

/-- For positive real p1 and pX, the expression for the number of totally antisymmetric invariants, with the cyclic-shift trace set equal to p1, reduces to (p1 − pX)/2. -/
theorem antisymmetric_count_expression_for_simple_phase (p1 pX : ℝ) (hp1 : 0 < p1) (hpX : 0 < pX) :
    (p1 - 3 * pX + 2 * p1) / 6 = (p1 - pX) / 2 := by
  ring

/-- For positive real la and lb, the expression ((la + lb)³ − la³ − lb³)/3, which has the form of the mixed-cube character in dimension two, equals the product la·lb times the sum la + lb. -/
theorem mixed_cube_expression_eq_product_times_sum (la lb : ℝ) (hla : 0 < la) (hlb : 0 < lb) :
    ((la + lb) ^ 3 - la ^ 3 - lb ^ 3) / 3 = la * lb * (la + lb) := by
  ring

end InvariantCountsAndTheMixedCube
